import Mathlib

/-!
# Variance-constrained semigrand Monte Carlo: penalty, stiffness and the regular solution

A binary alloy on Nn sites has B-atom concentration x. Variance-constrained semigrand Monte Carlo weights a configuration of energy U by exp[−U/k_BT − k·Nn·(x + p/2)²]. The quadratic penalty has stiffness k > 0 and centre −p/2. With f the canonical free energy per site, fr is f/k_BT, and gr is fr plus the penalty per site. In the regular solution, each unlike pair costs Ω/Nn, and w0 = Ω/k_BT.

The stiffness threshold q = −½ min f″/k_BT is assumed positive; primes denote derivatives with respect to x. For large Nn and k > q, the slope f′/k_BT is estimated as −k(p + 2x̄), where x̄ averages M independent samples. This estimate's variance at the worst concentration is taken as given: multiplied by M·Nn, it is 2k²/(k − q), the scaled worst-case variance.
-/

open Real

namespace VarianceConstrainedSemigrandMonteCarloPenalty

/-- The second difference of the penalty with respect to the number of B atoms is 2k/Nn, independent of x and p. -/
theorem penalty_second_difference (x k Nn p : ℝ) (hx : 0 < x) (hk : 0 < k) (hNn : 0 < Nn) :
    k * Nn * ((x + 1 / Nn + p / 2) ^ 2 - 2 * (x + p / 2) ^ 2 + (x - 1 / Nn + p / 2) ^ 2) = 2 * k / Nn := by
  field_simp
  ring

/-- For k ≠ q, the derivative of the scaled worst-case variance expression 2k²/(k − q) with respect to the stiffness k is 2k(k − 2q)/(k − q)². -/
theorem scaled_worst_case_variance_derivative (k q : ℝ) (hk : 0 < k) (hq : 0 < q) (hne : k - q ≠ 0) (hne1 : (k - q) ^ 2 ≠ 0) :
    deriv (fun k ↦ 2 * k ^ 2 / (k - q)) k = 2 * k * (k - 2 * q) / (k - q) ^ 2 := by
  have hder : HasDerivAt (fun k ↦ 2 * k ^ 2 / (k - q)) _ k :=
    (((hasDerivAt_id' _).fun_pow 2).const_mul 2).fun_div ((hasDerivAt_id' _).sub_const q) hne
  rw [hder.deriv]
  ring

/-- At the stiffness k = 2q, twice the threshold, the scaled worst-case variance equals 8q. -/
theorem scaled_worst_case_variance_at_twice_threshold (q : ℝ) (hq : 0 < q) (hne : 2 * q - q ≠ 0) :
    2 * (2 * q) ^ 2 / (2 * q - q) = 8 * q := by
  field_simp
  ring

/-- Adding the penalty per site to the reduced free energy of a regular solution with interaction w0 gives that of a regular solution with interaction w0 − k, plus the linear tilt k(1 + p)x and the constant kp²/4. -/
theorem penalized_regular_solution_is_tilted_regular_solution (x k w0 p fr gr : ℝ) (hx : 0 < x) (hk : 0 < k) (hw0 : 0 < w0)
    (efr : fr = w0 * x * (1 - x) + x * log x + (1 - x) * log (1 - x))
    (egr : gr = fr + k * (x + p / 2) ^ 2) :
    gr = (w0 - k) * x * (1 - x) + x * log x + (1 - x) * log (1 - x) + k * (1 + p) * x + k * p ^ 2 / 4 := by
  subst egr efr
  ring

end VarianceConstrainedSemigrandMonteCarloPenalty
